import Mathlib

/-!
# Growth of a Cu₃Sn layer at the anode of a solder joint under current

A Cu₃Sn layer lies between solder and the anode copper pillar. Tin crosses it from solder to copper and forms new Cu₃Sn there, driven by a fixed chemical potential drop Δμ > 0 and by the electron wind, which acts in the same direction. With uniform, constant material parameters, temperature and current density, the layer thickens at the rate a/u + b, starting from zero thickness.

In the first theorem u is the layer thickness, a = DΔμ/(kT) and b = DZ*eρj/(kT). Here D is the tin diffusivity, kT the thermal energy, Z* the magnitude of tin's effective charge number, e the elementary charge, ρ the layer's resistivity and j the magnitude of the current density.

In the second theorem u is the thickness divided by a/b, and u − log(1 + u) is the growth time divided by a/b².
-/

open Real

namespace GrowthOfACuSnLayer

/-- The derivative of the anode layer's growth time u/b − (a/b²) log(1 + bu/a) with respect to the thickness u is the reciprocal of the growth rate a/u + b. -/
theorem deriv_anode_growth_time_eq_inv_growth_rate (u a b : ℝ) (hu : 0 < u) (ha : 0 < a) (hb : 0 < b) :
    deriv (fun u ↦ u / b - a / b ^ 2 * log (1 + b * u / a)) u = 1 / (a / u + b) := by
  have hder : HasDerivAt (fun u ↦ u / b - a / b ^ 2 * log (1 + b * u / a)) _ u :=
    ((hasDerivAt_id' _).div_const b).fun_sub ((((((hasDerivAt_id' _).const_mul b).div_const a).const_add 1).log (by positivity)).const_mul (a / b ^ 2))
  rw [hder.deriv]
  field_simp
  ring

/-- The local growth exponent of the anode layer, written as the scaled time divided by u times its derivative with respect to u, equals (1 + u)(u − log(1 + u))/u². -/
theorem anode_local_growth_exponent_eq (u : ℝ) (hu : 0 < u) (hne : u * deriv (fun u ↦ u - log (1 + u)) u ≠ 0) :
    (u - log (1 + u)) / (u * deriv (fun u ↦ u - log (1 + u)) u) = (1 + u) * (u - log (1 + u)) / u ^ 2 := by
  have hder : HasDerivAt (fun u ↦ u - log (1 + u)) _ u :=
    (hasDerivAt_id' _).fun_sub (((hasDerivAt_id' _).const_add 1).log (by positivity))
  rw [hder.deriv]
  grind

end GrowthOfACuSnLayer
